import Mathlib

/-!
# Load dependence of the output of a resistive read divider

A resistive memory cell and a load resistor in series form a voltage divider across an ideal voltage source. The cell is ohmic in each of its two states, the load is ohmic and the same for both, and no current is drawn from the output, which is the voltage across the load.

The symbols a1 and a2 are the cell resistances in the first and second state, each divided by a fixed reference resistance. The variable u is the natural logarithm of the load resistance divided by the same reference resistance. The output divided by the source voltage is then exp u / (a1 + exp u) in the first state and exp u / (a2 + exp u) in the second.
-/

open Real

namespace LoadDependenceOfTheOutputOf

/-- The derivative of the relative output voltage with respect to the logarithm of the load resistance equals the relative output times one minus the relative output. -/
theorem deriv_output_eq_output_mul_one_sub_output (a1 u : ℝ) (ha1 : 0 < a1) :
    deriv (fun u ↦ exp u / (a1 + exp u)) u = exp u / (a1 + exp u) * (1 - exp u / (a1 + exp u)) := by
  have hder : HasDerivAt (fun u ↦ exp u / (a1 + exp u)) _ u :=
    (hasDerivAt_id' _).exp.fun_div ((hasDerivAt_id' _).exp.const_add a1) (by positivity)
  rw [hder.deriv]
  field_simp

/-- The difference between the relative outputs of the two cell states changes with the logarithm of the load resistance at a rate equal to this difference times one minus the sum of the two outputs. -/
theorem deriv_swing_eq_swing_mul_one_sub_outputs (a1 a2 u : ℝ) (ha1 : 0 < a1) (ha2 : 0 < a2) :
    deriv (fun u ↦ exp u / (a1 + exp u) - exp u / (a2 + exp u)) u = (exp u / (a1 + exp u) - exp u / (a2 + exp u)) * (1 - exp u / (a1 + exp u) - exp u / (a2 + exp u)) := by
  have hder : HasDerivAt (fun u ↦ exp u / (a1 + exp u) - exp u / (a2 + exp u)) _ u :=
    ((hasDerivAt_id' _).exp.fun_div ((hasDerivAt_id' _).exp.const_add a1) (by positivity)).fun_sub ((hasDerivAt_id' _).exp.fun_div ((hasDerivAt_id' _).exp.const_add a2) (by positivity))
  rw [hder.deriv]
  field_simp
  ring

end LoadDependenceOfTheOutputOf
